import Mathlib

/-!
# Nuclear size and the 2s–2p₁/₂ splitting in a hydrogen-like ion

One electron obeys the Dirac equation in the field of an infinitely heavy nucleus of charge number Z and radius R, as in Pb⁸¹⁺. Finite nuclear size shifts the otherwise degenerate 2s and 2p₁/₂ levels by Δε_s and Δε_p, taken to leading order in R.

In the first theorem, x = r/R is the scaled radius and w = Zα. With all charge on the nuclear surface, the interior potential energy is −w/R (units ħ = m = c = 1). Neglecting the electron's energy and rest mass beside it, the 2s ratio ρ = F/G of small to large radial component obeys ρ′ = −2ρ/x − w(1 + ρ²), where ′ means d/dx. The symbol rsh denotes cot(wx) − 1/(wx).

In the second, n = √(2 + 2γ) with γ = √(1 − (Zα)²), so γ = n²/2 − 1. The ratio Δε_p/Δε_s = (2 − n)(n + 1)/((2 + n)(n − 1)) is taken as given.
-/

open Real

namespace NuclearSizeAndTheSP

/-- For x > 0, w > 0 and sin(wx) ≠ 0, the function ρ(x) = cot(wx) − 1/(wx) satisfies ρ′ = −2ρ/x − w(1 + ρ²), the equation for the 2s ratio F/G inside a nucleus with all its charge on the surface. -/
theorem surface_charge_ratio_solves_riccati_equation (x w rsh : ℝ) (hx : 0 < x) (hw : 0 < w) (hne : sin (w * x) ≠ 0)
    (ersh : rsh = cos (w * x) / sin (w * x) - 1 / (w * x)) :
    deriv (fun x ↦ cos (w * x) / sin (w * x) - 1 / (w * x)) x = (-2) * rsh / x - w * (1 + rsh ^ 2) := by
  subst ersh
  have hder : HasDerivAt (fun x ↦ cos (w * x) / sin (w * x) - 1 / (w * x)) _ x :=
    (((hasDerivAt_id' _).const_mul w).cos.fun_div ((hasDerivAt_id' _).const_mul w).sin hne).fun_sub ((hasDerivAt_const _ 1).fun_div ((hasDerivAt_id' _).const_mul w) (by positivity))
  rw [hder.deriv]
  field_simp
  ring

/-- For n > 0 and nonzero denominators, one minus the shift ratio (2 − n)(n + 1)/((2 + n)(n − 1)), that is, the 2s–2p₁/₂ splitting in units of the 2s shift, equals 4γ/((n + 2)(n − 1)) with γ = n²/2 − 1. -/
theorem one_minus_level_shift_ratio (n : ℝ) (hn : 0 < n) (hne : (2 + n) * (n - 1) ≠ 0) (hne1 : (n + 2) * (n - 1) ≠ 0) :
    1 - (2 - n) * (n + 1) / ((2 + n) * (n - 1)) = 4 * (n ^ 2 / 2 - 1) / ((n + 2) * (n - 1)) := by
  grind

end NuclearSizeAndTheSP
